import Mathlib

/-!
# Tikhonov damping in the reflectivity inversion of a two-sublayer film

A film on a substrate has two equally thick sublayers whose electron densities deviate from nominal values. In the linearised kinematic approximation, one X-ray reflectivity reading sees the sum of the deviations and another their difference. Each of these components, in units of the substrate density and divided by √2, is estimated separately.

For one component, yy is the reading (reflectivity over Fresnel reflectivity, minus its nominal value), equal to s times the component plus noise. s is the singular value, z a trial value of the component and L the Tikhonov penalty. Component and noise are uncorrelated with mean zero and standard deviations t and g. ea and eb are the errors, estimate minus true value, when the component equals t and the noise is +g or −g. Eg is the mean squared error over profile and noise at penalty L.
-/

open Real

namespace TikhonovDampingInTheReflectivityInversion

/-- The derivative of the squared misfit plus penalty term with respect to the trial component z vanishes at z = s·yy/(s² + L). -/
theorem penalised_misfit_stationary_at_tikhonov_estimate (s L yy : ℝ) (hs : 0 < s) (hL : 0 < L) (hyy : 0 < yy) :
    deriv (fun z ↦ (yy - s * z) ^ 2 + L * z ^ 2) (s * yy / (s ^ 2 + L)) = 0 := by
  have hder : HasDerivAt (fun z ↦ (yy - s * z) ^ 2 + L * z ^ 2) _ (s * yy / (s ^ 2 + L)) :=
    ((((hasDerivAt_id' _).const_mul s).const_sub yy).fun_pow 2).fun_add (((hasDerivAt_id' _).fun_pow 2).const_mul L)
  rw [hder.deriv]
  field_simp
  ring

/-- For a component equal to t and noise values +g and −g, the mean of the two squared errors of the damped estimate is (L²t² + s²g²)/(s² + L)². -/
theorem mean_sq_error_over_opposite_noises (s t g L ea eb : ℝ) (hs : 0 < s) (ht : 0 < t) (hg : 0 < g) (hL : 0 < L)
    (eea : ea = s * (s * t + g) / (s ^ 2 + L) - t)
    (eeb : eb = s * (s * t - g) / (s ^ 2 + L) - t) :
    (ea ^ 2 + eb ^ 2) / 2 = (L ^ 2 * t ^ 2 + s ^ 2 * g ^ 2) / (s ^ 2 + L) ^ 2 := by
  subst eeb eea
  field_simp
  ring

/-- When the penalty equals the noise variance divided by the prior variance, g²/t², the mean squared error is g²t²/(s²t² + g²). -/
theorem mean_sq_error_at_variance_ratio_penalty (s t g : ℝ) (hs : 0 < s) (ht : 0 < t) (hg : 0 < g) :
    ((g ^ 2 / t ^ 2) ^ 2 * t ^ 2 + s ^ 2 * g ^ 2) / (s ^ 2 + g ^ 2 / t ^ 2) ^ 2 = g ^ 2 * t ^ 2 / (s ^ 2 * t ^ 2 + g ^ 2) := by
  field_simp
  ring

/-- The mean squared error at penalty L minus its value at penalty g²/t² equals t²s²(L − g²/t²)² divided by (s² + L)²(s² + g²/t²). -/
theorem excess_mean_sq_error_over_variance_ratio_penalty (s t g L Eg : ℝ) (hs : 0 < s) (ht : 0 < t) (hg : 0 < g) (hL : 0 < L)
    (eEg : Eg = (L ^ 2 * t ^ 2 + s ^ 2 * g ^ 2) / (s ^ 2 + L) ^ 2) :
    Eg - g ^ 2 * t ^ 2 / (s ^ 2 * t ^ 2 + g ^ 2) = t ^ 2 * s ^ 2 * (L - g ^ 2 / t ^ 2) ^ 2 / ((s ^ 2 + L) ^ 2 * (s ^ 2 + g ^ 2 / t ^ 2)) := by
  subst eEg
  field_simp
  ring

end TikhonovDampingInTheReflectivityInversion
